import Mathlib

/-!
# Oxygen pressure boundaries between an ideal alloy and its mixed oxide

An alloy of metals A and B meets its mixed monoxide (A,B)O and O₂ gas at fixed temperature. Both solids are ideal solutions, the gas is ideal, and p is the O₂ pressure divided by 1 bar. At coexistence, the fraction of each metal among the oxide's cations is its fraction in the alloy times K√p, where K is the equilibrium constant of metal + ½ O₂ ⇌ oxide; a is K for A and b is K for B. Xs = u/(u + v) is the fraction of B among the metal atoms, with u and v the amounts of B and A. ss is √p at which an alloy of composition Xs coexists with oxide, and Ys is the fraction of B among the cations of that oxide.
-/

open Real

namespace OxygenPressureBoundariesBetweenAnIdeal

/-- The oxide that coexists with an alloy of given composition satisfies the oxide boundary equation at the same oxygen pressure. -/
theorem coexisting_oxide_satisfies_oxide_boundary (u v a b Xs ss Ys : ℝ) (hu : 0 < u) (hv : 0 < v) (ha : 0 < a) (hb : 0 < b)
    (hne : a * (1 - Xs) + b * Xs ≠ 0) (eXs : Xs = u / (u + v))
    (ess : ss = 1 / (a * (1 - Xs) + b * Xs)) (eYs : Ys = b * Xs * ss) :
    (1 - Ys) / a + Ys / b = ss := by
  subst eYs ess eXs
  grind

/-- For the same metal composition Xs on both boundaries, √p on the oxide boundary divided by √p on the alloy boundary equals 1 + Xs(1 − Xs)(a − b)²/(ab). -/
theorem sqrt_pressure_ratio_of_boundaries_at_equal_composition (u v a b Xs ss : ℝ) (hu : 0 < u) (hv : 0 < v) (ha : 0 < a) (hb : 0 < b)
    (hne : a * (1 - Xs) + b * Xs ≠ 0) (hne1 : ss ≠ 0) (eXs : Xs = u / (u + v))
    (ess : ss = 1 / (a * (1 - Xs) + b * Xs)) :
    ((1 - Xs) / a + Xs / b) / ss = 1 + Xs * (1 - Xs) * (a - b) ^ 2 / (a * b) := by
  subst ess eXs
  field_simp
  ring

end OxygenPressureBoundariesBetweenAnIdeal
